import Mathlib

/-!
# Poles and self-energy of the Green's function of H₂ in a minimal basis

H₂ is modelled with fixed protons and two orbitals, even g and odd u, in atomic units. Their one-electron energies are hg, hu; the Coulomb integrals are Jg = (gg|gg), Ju = (uu|uu), Jx = (gg|uu); the exchange integral is Kx = (gu|gu). Ds is half the difference ⟨uu|H|uu⟩ − ⟨gg|H|gg⟩. The ground state is assumed to be cos(th)|gg⟩ − sin(th)|uu⟩, with electronic energy Es; oup is the pole for adding an electron to u.

Each orbital's Green's function, at real frequency z, has a removal pole pa with weight nn (the occupation per spin) and an addition pole pb with weight 1 − nn. Sg is the orbital's one-electron energy plus its self-energy, Hartree term included. At dissociation both weights are ½, pa is the atomic level, and pb = pa + Us, where Us is the repulsion of two electrons in one atomic orbital.
-/

open Real

namespace PolesAndSelfEnergyOfThe

/-- With Es = 2hg + Jg − Kx·tan(th), the addition pole oup = hu + 2Jx − Kx + Kx·tan(th) equals 2hg + hu + Jg + 2Jx − Kx, the energy of the three-electron state ggu, minus Es. -/
theorem u_addition_pole_eq_anion_energy_minus_ground_energy (hg Jg Ju Jx Kx th Es Ds hu oup : ℝ) (hJg : 0 < Jg) (hJu : 0 < Ju) (hJx : 0 < Jx)
    (hKx : 0 < Kx) (hth : 0 < th) (hne : sin (2 * th) ≠ 0)
    (eEs : Es = 2 * hg + Jg - Kx * tan th) (eDs : Ds = Kx * cos (2 * th) / sin (2 * th))
    (ehu : hu = hg + Ds + (Jg - Ju) / 2) (eoup : oup = hu + 2 * Jx - Kx + Kx * tan th) :
    oup = 2 * hg + hu + Jg + 2 * Jx - Kx - Es := by
  subst eoup ehu eDs eEs
  ring

/-- Let Sg be the first moment nn·pa + (1 − nn)·pb plus the single pole term nn(1 − nn)(pb − pa)²/(z − nn·pb − (1 − nn)·pa). Then G = nn/(z − pa) + (1 − nn)/(z − pb) satisfies 1/G = z − Sg wherever G and the denominators are nonzero. -/
theorem two_pole_green_function_satisfies_dyson_equation (z pa pb nn Sg : ℝ) (hnn : 0 < nn) (hne : z - nn * pb - (1 - nn) * pa ≠ 0)
    (hne1 : nn / (z - pa) + (1 - nn) / (z - pb) ≠ 0) (hne2 : z - pa ≠ 0) (hne3 : z - pb ≠ 0)
    (eSg : Sg = nn * pa + (1 - nn) * pb + nn * (1 - nn) * (pb - pa) ^ 2 / (z - nn * pb - (1 - nn) * pa)) :
    1 / (nn / (z - pa) + (1 - nn) / (z - pb)) = z - Sg := by
  subst eSg
  grind

/-- For the Green's function at dissociation, G = ½/(z − pa) + ½/(z − pa − Us), the self-energy z − pa − 1/G equals Us/2 + (Us²/4)/(z − pa − Us/2) wherever G and the denominators are nonzero. This is a static part Us/2 plus one pole midway between the two poles of G. -/
theorem self_energy_of_dissociated_green_function (z pa Us : ℝ) (hUs : 0 < Us) (hne : 1 / (2 * (z - pa)) + 1 / (2 * (z - pa - Us)) ≠ 0)
    (hne1 : 2 * (z - pa) ≠ 0) (hne2 : 2 * (z - pa - Us) ≠ 0) (hne3 : z - pa - Us / 2 ≠ 0) :
    z - pa - 1 / (1 / (2 * (z - pa)) + 1 / (2 * (z - pa - Us))) = Us / 2 + Us ^ 2 / 4 / (z - pa - Us / 2) := by
  grind

end PolesAndSelfEnergyOfThe
